import Mathlib

/-!
# Capacitor discharge into a clamping diode

A capacitor of capacitance cs discharges through a series resistance rs into a diode. While it conducts, the diode is modelled by a constant clamping voltage vs in series with a constant on-resistance ds. The circuit has no inductance, the diode has no capacitance, and all the current passes through the diode. The capacitor starts at the voltage vs + ws, so ws is the excess of its initial voltage over the clamping voltage. At the time ts after the start of the discharge, vcap is the capacitor voltage and cur is the current, positive from the capacitor into the diode. All the parameters and the time ts are positive.
-/

open Real

namespace CapacitorDischargeIntoAClampingDiode

/-- For a capacitor voltage that decays exponentially from vs + ws towards vs with time constant (rs + ds)·cs, −cs times its time derivative equals the current cur. This current decays with the same time constant from the initial value ws/(rs + ds). -/
theorem current_eq_neg_capacitance_mul_deriv_voltage (cs vs ws rs ds ts cur : ℝ) (hcs : 0 < cs) (hvs : 0 < vs) (hws : 0 < ws) (hrs : 0 < rs)
    (hds : 0 < ds) (hts : 0 < ts)
    (ecur : cur = ws / (rs + ds) * exp ((-ts) / ((rs + ds) * cs))) :
    (-cs) * deriv (fun ts ↦ vs + ws * exp ((-ts) / ((rs + ds) * cs))) ts = cur := by
  subst ecur
  have hder : HasDerivAt (fun ts ↦ vs + ws * exp ((-ts) / ((rs + ds) * cs))) _ ts :=
    (((hasDerivAt_id' _).fun_neg.div_const ((rs + ds) * cs)).exp.const_mul ws).const_add vs
  rw [hder.deriv]
  field_simp

/-- With the exponential expressions for capacitor voltage and current, the capacitor voltage equals the clamping voltage plus the voltage drop across the two resistances. -/
theorem exponential_discharge_satisfies_loop_equation (cs vs ws rs ds ts cur vcap : ℝ) (hcs : 0 < cs) (hvs : 0 < vs) (hws : 0 < ws)
    (hrs : 0 < rs) (hds : 0 < ds) (hts : 0 < ts)
    (ecur : cur = ws / (rs + ds) * exp ((-ts) / ((rs + ds) * cs)))
    (evcap : vcap = vs + ws * exp ((-ts) / ((rs + ds) * cs))) :
    vcap = vs + (rs + ds) * cur := by
  subst evcap ecur
  field_simp

/-- The expressions for the energies delivered to the series resistance and to the diode over the whole discharge add up to the difference between the capacitor's stored energies at the voltages vs + ws and vs. -/
theorem resistor_and_diode_energy_eq_capacitor_energy_loss (cs vs ws rs ds : ℝ) (hcs : 0 < cs) (hvs : 0 < vs) (hws : 0 < ws) (hrs : 0 < rs)
    (hds : 0 < ds) :
    cs * ws ^ 2 * rs / (2 * (rs + ds)) + cs * ws * (vs + ws * ds / (2 * (rs + ds))) = cs * (vs + ws) ^ 2 / 2 - cs * vs ^ 2 / 2 := by
  field_simp
  ring

end CapacitorDischargeIntoAClampingDiode
